import Mathlib

/-!
# Site Variance and Diffuse-Scattering Skew in a Binary Alloy

In a binary alloy of A and B atoms on a cubic Bravais lattice, a fraction cc of the sites holds B. A site's occupation is 1 for B and 0 for A. Static atomic displacements u are linear in the occupation deviations δ, with lattice Fourier transforms (phase factor exp(iq·R)) related by ũ = iWδ̃. To first order, the diffuse amplitude at scattering vector Q is (dl − fb Q·W)δ̃. Here fb is the mean scattering factor, and dl is the factor of B minus that of A, both the same at the two points compared. These points are Q0 + kap and Q0 − kap on a line through the origin, where 2Q0 is a reciprocal-lattice vector. The length w is the component of W along this line at Q0 + kap; at Q0 − kap it is −w.
-/

open Real

namespace SiteVarianceAndDiffuseScatteringSkew

/-- The mean square deviation of a site's occupation from its average cc, weighted with cc for B and 1 − cc for A, is cc(1 − cc). -/
theorem site_occupation_variance (cc : ℝ) (hcc : 0 < cc) :
    cc * (1 - cc) ^ 2 + (1 - cc) * cc ^ 2 = cc * (1 - cc) := by
  ring

/-- The square of the amplitude factor dl − fb Q·W at Q0 + kap minus its square at Q0 − kap equals −4 fb (dl − fb kap w) Q0 w. -/
theorem diffuse_bracket_square_difference (fb dl Q0 kap w : ℝ) (hfb : 0 < fb) (hdl : 0 < dl) (hQ0 : 0 < Q0) (hkap : 0 < kap)
    (hw : 0 < w) :
    (dl - fb * (Q0 + kap) * w) ^ 2 - (dl - fb * (Q0 - kap) * (-w)) ^ 2 = (-4) * fb * (dl - fb * kap * w) * Q0 * w := by
  ring

end SiteVarianceAndDiffuseScatteringSkew
